import Mathlib

/-!
# Output power and output coupling of a four-level laser

A four-level laser crystal with an empty lower laser level is crossed twice per round trip. Mode and pumped region share the uniform cross-section ar. The upper level has population density nn, lifetime ta, stimulated-emission cross-section se and pump rate per volume rr. It responds to the sum of the intensities up and um of the two counter-propagating waves. The photon energies are hl for the laser and hp for the pump. Of the incident pump photons, at pump power pp, the fraction et each excites one ion. The output coupler transmits the fraction T of the power striking it, and all other losses remove the fraction L per round trip. G is the unsaturated round-trip gain, the exponent of the power growth factor. The output power formulas are for steady state above threshold, at leading order in small G, T and L, with equal one-way intensities.
-/

open Real

namespace OutputPowerAndOutputCouplingOf

/-- With the population density nn = rr·ta / (1 + (up + um)·se·ta/hl), pumping balances spontaneous decay and stimulated emission, so the net rate of change of the upper-level population is zero. -/
theorem upper_level_rate_eq_zero_at_saturated_population (up um rr se ta hl nn : ℝ) (hup : 0 < up) (hum : 0 < um) (hrr : 0 < rr) (hse : 0 < se)
    (hta : 0 < ta) (hhl : 0 < hl) (enn : nn = rr * ta / (1 + (up + um) * se * ta / hl)) :
    rr - nn / ta - se * nn * (up + um) / hl = 0 := by
  subst enn
  field_simp
  ring

/-- The output power from the saturated-gain formula equals the slope efficiency (et·hl/hp)·T/(L + T) times the difference between the pump power pp and the threshold pump power (L + T)·hp·ar/(2·et·se·ta). -/
theorem saturated_gain_output_power_eq_slope_mul_pump_above_threshold (L T se ta et ar hp hl pp : ℝ) (hL : 0 < L) (hT : 0 < T) (hse : 0 < se) (hta : 0 < ta)
    (het : 0 < et) (har : 0 < ar) (hhp : 0 < hp) (hhl : 0 < hl) (hpp : 0 < pp) :
    ar * hl / (se * ta) / 2 * T * (2 * se * ta * et * pp / (hp * ar) / (L + T) - 1) = et * hl / hp * T / (L + T) * (pp - (L + T) * hp * ar / (2 * et * se * ta)) := by
  field_simp

/-- Take the excitation rate minus the rate of decays without stimulated emission, and multiply it by the laser photon energy hl and by the fraction T/(L + T) of the generated light that leaves through the coupler. The result equals the output power from the saturated-gain formula. -/
theorem output_power_from_excitation_balance_eq_saturated_gain_formula (L T se ta et ar hp hl pp : ℝ) (hL : 0 < L) (hT : 0 < T) (hse : 0 < se) (hta : 0 < ta)
    (het : 0 < et) (har : 0 < ar) (hhp : 0 < hp) (hhl : 0 < hl) (hpp : 0 < pp) :
    T / (L + T) * hl * (et * pp / hp - ar * (L + T) / (2 * se * ta)) = ar * hl / (se * ta) / 2 * T * (2 * se * ta * et * pp / (hp * ar) / (L + T) - 1) := by
  field_simp

/-- At fixed G and L, the factor T·(G/(L + T) − 1) of the output power has zero derivative with respect to the coupler transmission T at T = √(G·L) − L. -/
theorem deriv_output_factor_eq_zero_at_sqrt_gain_mul_loss_sub_loss (G L : ℝ) (hG : 0 < G) (hL : 0 < L) (hne : L + (√(G * L) - L) ≠ 0) :
    deriv (fun T ↦ T * (G / (L + T) - 1)) (√(G * L) - L) = 0 := by
  have hder : HasDerivAt (fun T ↦ T * (G / (L + T) - 1)) _ (√(G * L) - L) :=
    (hasDerivAt_id' _).fun_mul (((hasDerivAt_const _ G).fun_div ((hasDerivAt_id' _).const_add L) (by positivity)).sub_const 1)
  rw [hder.deriv]
  grind

end OutputPowerAndOutputCouplingOf
